import Mathlib

/-!
# Oxide fields and charge relaxation in SONOS erase

During erase of a SONOS memory cell, holes injected from the substrate raise the trapped charge and electrons injected from the negative gate lower it. The charge q per area is positive and lies in a sheet at oxide-equivalent distances a from the substrate and b from the gate. The oxide permittivity is ep, and Vs is the magnitude of the gate bias, which drops entirely across the stack. Etf and Ebf are the oxide-equivalent fields on the substrate and gate sides of the sheet, positive from substrate to gate; their formulas in terms of q and Vs are premises. The relaxation rate is computed for illustrative hole and electron current densities Etf⁴ and Ebf³, with unit coefficients. In the tunnelling law x² exp(−B/x), x is the field and B the positive field constant in the exponent.
-/

open Real

namespace OxideFieldsAndChargeRelaxationIn

/-- The two fields satisfy Gauss's law at the charge sheet: the permittivity times the field step from the substrate side to the gate side equals the trapped charge per area. -/
theorem field_step_satisfies_gauss_law (a b ep q Vs Ebf Etf : ℝ) (ha : 0 < a) (hb : 0 < b) (hep : 0 < ep) (hq : 0 < q)
    (hVs : 0 < Vs) (eEbf : Ebf = (Vs + q * a / ep) / (a + b))
    (eEtf : Etf = (Vs - q * b / ep) / (a + b)) :
    ep * (Ebf - Etf) = q := by
  subst eEtf eEbf
  field_simp
  ring

/-- The voltage drops on the two sides of the charge sheet add up to the magnitude of the gate bias. -/
theorem voltage_drops_sum_to_bias (a b ep q Vs Ebf Etf : ℝ) (ha : 0 < a) (hb : 0 < b) (hep : 0 < ep) (hq : 0 < q)
    (hVs : 0 < Vs) (eEbf : Ebf = (Vs + q * a / ep) / (a + b))
    (eEtf : Etf = (Vs - q * b / ep) / (a + b)) :
    a * Etf + b * Ebf = Vs := by
  subst eEtf eEbf
  field_simp
  ring

/-- For a hole current Etf⁴ and an electron current Ebf³, the net charging current falls with trapped charge at the rate (4b Etf³ + 3a Ebf²)/(ep (a + b)) at fixed bias. Each current's slope in field is weighted by the distance from the sheet to the opposite electrode. -/
theorem relaxation_rate_for_power_law_currents (a b ep q Vs Ebf Etf : ℝ) (ha : 0 < a) (hb : 0 < b) (hep : 0 < ep) (hq : 0 < q)
    (hVs : 0 < Vs) (eEbf : Ebf = (Vs + q * a / ep) / (a + b))
    (eEtf : Etf = (Vs - q * b / ep) / (a + b)) :
    -deriv (fun q ↦ ((Vs - q * b / ep) / (a + b)) ^ 4 - ((Vs + q * a / ep) / (a + b)) ^ 3) q = (b * 4 * Etf ^ 3 + a * 3 * Ebf ^ 2) / (ep * (a + b)) := by
  subst eEtf eEbf
  have hder : HasDerivAt (fun q ↦ ((Vs - q * b / ep) / (a + b)) ^ 4 - ((Vs + q * a / ep) / (a + b)) ^ 3) _ q :=
    ((((((hasDerivAt_id' _).mul_const b).div_const ep).const_sub Vs).div_const (a + b)).fun_pow 4).fun_sub ((((((hasDerivAt_id' _).mul_const a).div_const ep).const_add Vs).div_const (a + b)).fun_pow 3)
  rw [hder.deriv]
  grind

/-- The derivative of the tunnelling law x² exp(−B/x) with respect to the field x is the law itself times 2/x + B/x². -/
theorem deriv_tunnelling_current_wrt_field (x B : ℝ) (hx : 0 < x) (hB : 0 < B) :
    deriv (fun x ↦ x ^ 2 * exp ((-B) / x)) x = x ^ 2 * exp ((-B) / x) * (2 / x + B / x ^ 2) := by
  have hder : HasDerivAt (fun x ↦ x ^ 2 * exp ((-B) / x)) _ x :=
    ((hasDerivAt_id' _).fun_pow 2).fun_mul ((hasDerivAt_const _ (-B)).fun_div (hasDerivAt_id' _) (by positivity)).exp
  rw [hder.deriv]
  field_simp
  ring

end OxideFieldsAndChargeRelaxationIn
